import Mathlib

/-!
# Grain nucleation in a molten film at an exponentially rising rate

In a molten film, treated as an infinite plane, trial nuclei appear at random positions at the rate I = J·exp(t/tau) per unit area and grow as discs at constant radial speed v. Here t is time, J the rate at t = 0 and tau the rate's e-folding time. Per unit area, the number n, summed perimeter P and summed area X of all discs, overlaps included, obey dn/dt = I, dP/dt = 2π·v·n and dX/dt = v·P.

If all three vanish as t → −∞, the solution is a single growing mode; nm1 and Pm1 denote its n and P at time t. If nucleation instead starts at t = 0, then X = ee·(exp(s) − 1 − s − s²/2), where s = t/tau is the reduced time and ee = 2π·v²·tau³·J the dimensionless nucleation prefactor. The theorems take all variables positive.
-/

open Real

namespace GrainNucleationInAMoltenFilm

/-- In the growing mode, the time derivative of the number of discs per unit area, tau·J·exp(t/tau), equals the nucleation rate J·exp(t/tau). -/
theorem mode_disc_number_grows_at_nucleation_rate (t tau J : ℝ) (ht : 0 < t) (htau : 0 < tau) (hJ : 0 < J) :
    deriv (fun t ↦ tau * J * exp (t / tau)) t = J * exp (t / tau) := by
  have hder : HasDerivAt (fun t ↦ tau * J * exp (t / tau)) _ t :=
    ((hasDerivAt_id' _).div_const tau).exp.const_mul (tau * J)
  rw [hder.deriv]
  field_simp

/-- In the growing mode, the time derivative of the summed perimeter per unit area, 2π·v·tau²·J·exp(t/tau), equals 2π·v times the number of discs per unit area nm1. -/
theorem mode_perimeter_rate_eq_two_pi_speed_times_number (t tau v J nm1 : ℝ) (ht : 0 < t) (htau : 0 < tau) (hv : 0 < v) (hJ : 0 < J)
    (enm1 : nm1 = tau * J * exp (t / tau)) :
    deriv (fun t ↦ 2 * π * v * tau ^ 2 * J * exp (t / tau)) t = 2 * π * v * nm1 := by
  subst enm1
  have hder : HasDerivAt (fun t ↦ 2 * π * v * tau ^ 2 * J * exp (t / tau)) _ t :=
    ((hasDerivAt_id' _).div_const tau).exp.const_mul (2 * π * v * tau ^ 2 * J)
  rw [hder.deriv]
  field_simp

/-- In the growing mode, the time derivative of the summed disc area per unit area, 2π·v²·tau³·J·exp(t/tau), equals v times the summed perimeter per unit area Pm1. -/
theorem mode_area_rate_eq_speed_times_perimeter (t tau v J Pm1 : ℝ) (ht : 0 < t) (htau : 0 < tau) (hv : 0 < v) (hJ : 0 < J)
    (ePm1 : Pm1 = 2 * π * v * tau ^ 2 * J * exp (t / tau)) :
    deriv (fun t ↦ 2 * π * v ^ 2 * tau ^ 3 * J * exp (t / tau)) t = v * Pm1 := by
  subst ePm1
  have hder : HasDerivAt (fun t ↦ 2 * π * v ^ 2 * tau ^ 3 * J * exp (t / tau)) _ t :=
    ((hasDerivAt_id' _).div_const tau).exp.const_mul (2 * π * v ^ 2 * tau ^ 3 * J)
  rw [hder.deriv]
  field_simp

/-- For nucleation starting at t = 0, the dimensionless nucleation rate ee·exp(s) equals dX/ds + ee·(1 + s), where X = ee·(exp(s) − 1 − s − s²/2) is the summed disc area per unit area. -/
theorem finite_start_nucleation_rate_eq_area_rate_add_linear_term (s ee : ℝ) (hs : 0 < s) (hee : 0 < ee) :
    ee * exp s = deriv (fun s ↦ ee * (exp s - 1 - s - s ^ 2 / 2)) s + ee * (1 + s) := by
  have hder : HasDerivAt (fun s ↦ ee * (exp s - 1 - s - s ^ 2 / 2)) _ s :=
    ((((hasDerivAt_id' _).exp.sub_const 1).fun_sub (hasDerivAt_id' _)).fun_sub (((hasDerivAt_id' _).fun_pow 2).div_const 2)).const_mul ee
  rw [hder.deriv]
  ring

end GrainNucleationInAMoltenFilm
